import Mathlib

/-!
# Decay of the specular intensity in layer growth without interlayer transport

Atoms arrive uniformly on an initially flat crystal surface, all stick, occupy lattice sites without vacancies or overhangs, and never cross a step. The exposed levels then follow a Poisson distribution whose mean is the deposit Th, measured in layers. A wave is scattered once, all full layers have the same scattering amplitude, and the amplitudes add coherently. The phase difference between adjacent layers is ph = q·d, where q is the wave-vector transfer normal to the surface and d is the layer spacing. The specular intensity, divided by that of the flat surface, is then R = exp(−2·Th·(1 − cos ph)), so that ln R = −2·Th·(1 − cos ph). The theorems take these expressions as given and state the derivatives of R with respect to Th and of ln R with respect to ph.
-/

open Real

namespace DecayOfTheSpecularIntensityIn

/-- For positive deposit Th and positive phase ph, the derivative of the normalised specular intensity R with respect to Th, at fixed ph, is −2·(1 − cos ph)·R. -/
theorem specular_intensity_deriv_wrt_deposit (Th ph : ℝ) (hTh : 0 < Th) (hph : 0 < ph) :
    deriv (fun Th ↦ exp ((-2) * Th * (1 - cos ph))) Th = (-2) * (1 - cos ph) * exp ((-2) * Th * (1 - cos ph)) := by
  have hder : HasDerivAt (fun Th ↦ exp ((-2) * Th * (1 - cos ph))) _ Th :=
    (((hasDerivAt_id' _).const_mul (-2)).mul_const (1 - cos ph)).exp
  rw [hder.deriv]
  ring

/-- For positive deposit Th and positive phase ph, the derivative of ln R = −2·Th·(1 − cos ph) with respect to ph, at fixed Th, is −2·Th·sin ph. -/
theorem log_specular_intensity_deriv_wrt_phase (Th ph : ℝ) (hTh : 0 < Th) (hph : 0 < ph) :
    deriv (fun ph ↦ (-2) * Th * (1 - cos ph)) ph = (-2) * Th * sin ph := by
  have hder : HasDerivAt (fun ph ↦ (-2) * Th * (1 - cos ph)) _ ph :=
    ((hasDerivAt_id' _).cos.const_sub 1).const_mul ((-2) * Th)
  rw [hder.deriv]
  ring

end DecayOfTheSpecularIntensityIn
